import Mathlib

/-!
# Midpoint voltage of a GaN cascode at turn-off

A normally-on GaN transistor is in series with a low-voltage silicon MOSFET, whose channel is off. The GaN gate is tied to the silicon source, which is ground. The GaN channel is an ideal switch that cuts off when the midpoint between the transistors reaches Vt, the magnitude of the negative GaN threshold voltage. The GaN drain then rises monotonically to the bus voltage Vb. All capacitances are constant, and leakage and stray inductance are neglected.

Cd is the GaN drain-source capacitance. Cs is the total capacitance from the midpoint to ground: silicon output capacitance, GaN gate-source capacitance and any added capacitor. VMs is the final midpoint voltage without avalanche conduction, and Va is the avalanche voltage of the silicon MOSFET.
-/

open Real

namespace MidpointVoltageOfAGanCascode

/-- The midpoint voltage (Cs·Vt + Cd·Vb)/(Cs + Cd) equals the cut-off level Vt plus the rise produced on Cs by the charge Cd·(Vb − VMs) through the GaN drain-source capacitance. -/
theorem midpoint_voltage_satisfies_charge_balance (Vb Vt Cs Cd VMs : ℝ) (hVb : 0 < Vb) (hVt : 0 < Vt) (hCs : 0 < Cs) (hCd : 0 < Cd)
    (eVMs : VMs = (Cs * Vt + Cd * Vb) / (Cs + Cd)) :
    Vt + Cd * (Vb - VMs) / Cs = VMs := by
  subst eVMs
  field_simp
  ring

/-- The derivative of the midpoint voltage with respect to the capacitance Cs from midpoint to ground is −Cd·(Vb − Vt)/(Cs + Cd)². -/
theorem deriv_midpoint_voltage_wrt_ground_capacitance (Vb Vt Cs Cd : ℝ) (hVb : 0 < Vb) (hVt : 0 < Vt) (hCs : 0 < Cs) (hCd : 0 < Cd) :
    deriv (fun Cs ↦ (Cs * Vt + Cd * Vb) / (Cs + Cd)) Cs = (-Cd) * (Vb - Vt) / (Cs + Cd) ^ 2 := by
  have hder : HasDerivAt (fun Cs ↦ (Cs * Vt + Cd * Vb) / (Cs + Cd)) _ Cs :=
    (((hasDerivAt_id' _).mul_const Vt).add_const (Cd * Vb)).fun_div ((hasDerivAt_id' _).add_const Cd) (by positivity)
  rw [hder.deriv]
  ring

/-- The derivative of the midpoint voltage with respect to the threshold magnitude Vt is Cs/(Cs + Cd). -/
theorem deriv_midpoint_voltage_wrt_threshold_magnitude (Vb Vt Cs Cd : ℝ) (hVb : 0 < Vb) (hVt : 0 < Vt) (hCs : 0 < Cs) (hCd : 0 < Cd) :
    deriv (fun Vt ↦ (Cs * Vt + Cd * Vb) / (Cs + Cd)) Vt = Cs / (Cs + Cd) := by
  have hder : HasDerivAt (fun Vt ↦ (Cs * Vt + Cd * Vb) / (Cs + Cd)) _ Vt :=
    (((hasDerivAt_id' _).const_mul Cs).add_const (Cd * Vb)).div_const (Cs + Cd)
  rw [hder.deriv]
  ring

/-- If the total capacitance from midpoint to ground is Cd·(Vb − Va)/(Va − Vt), the formula for the midpoint voltage gives exactly the avalanche voltage Va. -/
theorem midpoint_voltage_eq_avalanche_voltage_at_limiting_capacitance (Vb Va Vt Cd : ℝ) (hVb : 0 < Vb) (hVa : 0 < Va) (hVt : 0 < Vt) (hCd : 0 < Cd)
    (hne : Cd * (Vb - Va) / (Va - Vt) + Cd ≠ 0) (hne1 : Va - Vt ≠ 0) :
    (Cd * (Vb - Va) / (Va - Vt) * Vt + Cd * Vb) / (Cd * (Vb - Va) / (Va - Vt) + Cd) = Va := by
  grind

end MidpointVoltageOfAGanCascode
